import Mathlib

/-!
# Charge correlations in the random phase approximation for a core-truncated Coulomb potential

Consider a 1:1 electrolyte of hard spheres with diameter b, total ion number density n and Bjerrum length w. The Coulomb potential, in units of k_BT, is u(r) = w/r for r > b and zero inside the core. With k the wave number and q = kb, its Fourier transform is û = 4πwb² cos q / q². In the random phase approximation, the Ornstein–Zernike equation gives ĥ = −û/(1 + nû) for the transform of the charge correlation function h = (h₊₊ − h₊₋)/2. The poles of ĥ are the roots of q² + x² cos q = 0, where x² = 4πwnb² and x is the Debye wave number times b. For a purely imaginary pole q = iy with y > 0, corresponding to a decay length b/y, this condition becomes x² = y²/cosh y.
-/

open Real

namespace ChargeCorrelationsInTheRandomPhase

/-- For positive b, n, w, q and nonzero denominators, the charge correlation transform −û/(1 + nû) with û = 4πwb² cos q / q² equals −4πwb² cos q / (q² + 4πwnb² cos q). -/
theorem charge_correlation_transform_closed_form (b n w q : ℝ) (hb : 0 < b) (hn : 0 < n) (hw : 0 < w) (hq : 0 < q)
    (hne : 1 + n * (4 * π * w * b ^ 2 * cos q / q ^ 2) ≠ 0)
    (hne1 : q ^ 2 + 4 * π * w * n * b ^ 2 * cos q ≠ 0) :
    (-(4 * π * w * b ^ 2 * cos q / q ^ 2)) / (1 + n * (4 * π * w * b ^ 2 * cos q / q ^ 2)) = (-4) * π * w * b ^ 2 * cos q / (q ^ 2 + 4 * π * w * n * b ^ 2 * cos q) := by
  field_simp

/-- For y > 0, the function y²/cosh y, which is the value of x² at which a pole lies at q = iy, has logarithmic derivative (2 − y tanh y)/y with respect to y. -/
theorem log_derivative_of_imaginary_pole_condition (y : ℝ) (hy : 0 < y) :
    deriv (fun y ↦ y ^ 2 / cosh y) y / (y ^ 2 / cosh y) = (2 - y * tanh y) / y := by
  have hder : HasDerivAt (fun y ↦ y ^ 2 / cosh y) _ y :=
    ((hasDerivAt_id' _).fun_pow 2).fun_div (hasDerivAt_id' _).cosh (by positivity)
  rw [hder.deriv]
  simp only [Real.sinh_eq, Real.cosh_eq, Real.tanh_eq_sinh_div_cosh]
  field_simp
  ring

end ChargeCorrelationsInTheRandomPhase
